import Mathlib

/-!
# Hooge noise in a buried-channel Si pMOSFET: drain current and mobility spread

A buried-channel silicon pMOSFET has a uniform channel of length len holding n holes, each of charge magnitude Q. At a small drain voltage of magnitude v, the current is taken as ohmic. If all holes share the mobility x, its magnitude is Q·n·x·v/len². Hooge's relation is a premise: the spectral density of the current noise, divided by the squared current, is a/(n·fs), where a is the Hooge parameter and fs the frequency.

The channel may also hold two groups of holes: a fraction u at the oxide interface with mobility s, and the rest buried with mobility b. The mean mobility is then (1 − u)·b + u·s.
-/

open Real

namespace HoogeNoiseInABuriedChannel

/-- For the ohmic current of holes with one mobility, Hooge's expression for the current noise equals the charge times the Hooge parameter, mobility, current and drain voltage, divided by the squared channel length and the frequency. -/
theorem hooge_noise_eq_current_times_voltage_form (x a Q n v len fs : ℝ) (hx : 0 < x) (ha : 0 < a) (hQ : 0 < Q) (hn : 0 < n) (hv : 0 < v)
    (hlen : 0 < len) (hfs : 0 < fs) :
    a * (Q * n * x * v / len ^ 2) ^ 2 / (n * fs) = Q * a * x * (Q * n * x * v / len ^ 2) * v / (len ^ 2 * fs) := by
  field_simp

/-- For two groups of holes with nonzero mean mobility, the mean square mobility divided by the squared mean equals one plus the relative variance of the mobility, u(1 − u)(b − s)² over the squared mean. -/
theorem two_group_mean_square_mobility_ratio (b s u : ℝ) (hb : 0 < b) (hs : 0 < s) (hu : 0 < u) (hne : ((1 - u) * b + u * s) ^ 2 ≠ 0) :
    ((1 - u) * b ^ 2 + u * s ^ 2) / ((1 - u) * b + u * s) ^ 2 = 1 + u * (1 - u) * (b - s) ^ 2 / ((1 - u) * b + u * s) ^ 2 := by
  grind

end HoogeNoiseInABuriedChannel
